import Mathlib

/-!
# Energy of a silicon-filled hole in an oxide film between polysilicon and a silicon crystal

An oxide film of thickness h0 (before the hole opens) separates polysilicon from a silicon crystal. A cylindrical hole of radius r through the film is filled with silicon, and polysilicon and crystal meet in it at a flat disc. gs is the free energy per area of the silicon–oxide interfaces, bs that of the polysilicon–crystal boundary; both are constant. Volumes are conserved, elastic and line energies are left out, and the displaced oxide spreads evenly over the rest of a film cell of total area A. sr = πr²/A is the fraction of the cell taken by the hole. For A → ∞ at fixed r, the free energy of the film with the hole minus that of the intact film is F0 = 2π·gs·h0·r − πr²(2gs − bs). The critical radius is rc = h0·gs/(2gs − bs).
-/

open Real

namespace EnergyOfASiliconFilledHole

/-- In a cell of fixed area A, the wall area of the hole divided by 2π·h0 is r/(1 − πr²/A). Its derivative with respect to r is (1 + sr)/(1 − sr)². -/
theorem deriv_scaled_wall_area_finite_cell (r A sr : ℝ) (hr : 0 < r) (hA : 0 < A) (hne : 1 - π * r ^ 2 / A ≠ 0)
    (hne1 : (1 - sr) ^ 2 ≠ 0) (esr : sr = π * r ^ 2 / A) :
    deriv (fun r ↦ r / (1 - π * r ^ 2 / A)) r = (1 + sr) / (1 - sr) ^ 2 := by
  subst esr
  have hder : HasDerivAt (fun r ↦ r / (1 - π * r ^ 2 / A)) _ r :=
    (hasDerivAt_id' _).fun_div (((((hasDerivAt_id' _).fun_pow 2).const_mul π).div_const A).const_sub 1) hne
  rw [hder.deriv]
  ring

/-- For the large film, the negative derivative of the hole's energy with respect to r, divided by the perimeter 2πr, equals 2gs − bs − gs·h0/r. -/
theorem driving_force_per_rim_length (r h0 gs bs : ℝ) (hr : 0 < r) (hh0 : 0 < h0) (hgs : 0 < gs) (hbs : 0 < bs) :
    (-deriv (fun r ↦ 2 * π * gs * h0 * r - π * r ^ 2 * (2 * gs - bs)) r) / (2 * π * r) = 2 * gs - bs - gs * h0 / r := by
  have hder : HasDerivAt (fun r ↦ 2 * π * gs * h0 * r - π * r ^ 2 * (2 * gs - bs)) _ r :=
    ((hasDerivAt_id' _).const_mul (2 * π * gs * h0)).fun_sub ((((hasDerivAt_id' _).fun_pow 2).const_mul π).mul_const (2 * gs - bs))
  rw [hder.deriv]
  field_simp
  ring

/-- For the large film, the derivative of the hole's energy with respect to its radius is zero at rc, provided 2gs ≠ bs. -/
theorem energy_stationary_at_critical_radius (h0 gs bs rc : ℝ) (hh0 : 0 < h0) (hgs : 0 < gs) (hbs : 0 < bs) (hne : 2 * gs - bs ≠ 0)
    (erc : rc = h0 * gs / (2 * gs - bs)) :
    deriv (fun r ↦ 2 * π * gs * h0 * r - π * r ^ 2 * (2 * gs - bs)) rc = 0 := by
  subst erc
  have hder : HasDerivAt (fun r ↦ 2 * π * gs * h0 * r - π * r ^ 2 * (2 * gs - bs)) _ (h0 * gs / (2 * gs - bs)) :=
    ((hasDerivAt_id' _).const_mul (2 * π * gs * h0)).fun_sub ((((hasDerivAt_id' _).fun_pow 2).const_mul π).mul_const (2 * gs - bs))
  rw [hder.deriv]
  grind

/-- For the large film, a hole of radius rc has the energy π·gs²·h0²/(2gs − bs) relative to the intact film. -/
theorem energy_at_critical_radius (h0 gs bs rc : ℝ) (hh0 : 0 < h0) (hgs : 0 < gs) (hbs : 0 < bs) (hne : 2 * gs - bs ≠ 0)
    (erc : rc = h0 * gs / (2 * gs - bs)) :
    2 * π * gs * h0 * rc - π * rc ^ 2 * (2 * gs - bs) = π * gs ^ 2 * h0 ^ 2 / (2 * gs - bs) := by
  subst erc
  field_simp
  ring

/-- The energy F0 of a hole of radius r in the large film equals π(2gs − bs)·r·(2rc − r). -/
theorem hole_energy_factored_by_critical_radius (r h0 gs bs F0 rc : ℝ) (hr : 0 < r) (hh0 : 0 < h0) (hgs : 0 < gs) (hbs : 0 < bs)
    (hne : 2 * gs - bs ≠ 0) (eF0 : F0 = 2 * π * gs * h0 * r - π * r ^ 2 * (2 * gs - bs))
    (erc : rc = h0 * gs / (2 * gs - bs)) :
    F0 = π * (2 * gs - bs) * r * (2 * rc - r) := by
  subst erc eF0
  field_simp

/-- The derivative of the critical radius with respect to the polysilicon–crystal boundary energy bs, at fixed h0 and gs, is h0·gs/(2gs − bs)². -/
theorem deriv_critical_radius_wrt_boundary_energy (h0 gs bs : ℝ) (hh0 : 0 < h0) (hgs : 0 < gs) (hbs : 0 < bs) (hne : 2 * gs - bs ≠ 0)
    (hne1 : (2 * gs - bs) ^ 2 ≠ 0) :
    deriv (fun bs ↦ h0 * gs / (2 * gs - bs)) bs = h0 * gs / (2 * gs - bs) ^ 2 := by
  have hder : HasDerivAt (fun bs ↦ h0 * gs / (2 * gs - bs)) _ bs :=
    (hasDerivAt_const _ (h0 * gs)).fun_div ((hasDerivAt_id' _).const_sub (2 * gs)) hne
  rw [hder.deriv]
  ring

/-- The derivative of the critical radius with respect to the silicon–oxide interface energy gs, at fixed h0 and bs, is −h0·bs/(2gs − bs)². -/
theorem deriv_critical_radius_wrt_oxide_interface_energy (h0 gs bs : ℝ) (hh0 : 0 < h0) (hgs : 0 < gs) (hbs : 0 < bs) (hne : 2 * gs - bs ≠ 0)
    (hne1 : (2 * gs - bs) ^ 2 ≠ 0) :
    deriv (fun gs ↦ h0 * gs / (2 * gs - bs)) gs = (-h0) * bs / (2 * gs - bs) ^ 2 := by
  have hder : HasDerivAt (fun gs ↦ h0 * gs / (2 * gs - bs)) _ gs :=
    ((hasDerivAt_id' _).const_mul h0).fun_div (((hasDerivAt_id' _).const_mul 2).sub_const bs) hne
  rw [hder.deriv]
  ring

end EnergyOfASiliconFilledHole
